import Mathlib

/-!
# Yield, area overhead and best block count of a DRAM chip with one spare per block

A DRAM chip has Bs equal blocks with independent Poisson fault counts of mean λ = Ls/Bs, where Ls is the mean fault count per chip. With one spare per block, it works if no block has more than one fault; its yield Y obeys ln Y = Bs·ln(1 + λ) − Ls. Each block adds a fault-free overhead, a fraction cs of the base area As, giving chip area As·(1 + cs·Bs). The number G of good chips per wafer is proportional to yield over area. Bs is treated as continuous. For small λ and cs·Bs, −ln G is, up to a constant, approximately f(Bs) = Ls²/(2·Bs) + cs·Bs, which is minimal at B* = Ls/√(2·cs); x is a block count divided by B*. Two designs sharing As and cs have block counts b1, b2 and chip areas a1, a2; D = a1·b2 − a2·b1.
-/

open Real

namespace YieldAreaOverheadAndBestBlock

/-- At fixed block count, the derivative of ln Y with respect to the mean fault count per chip Ls is −λ/(1 + λ), where λ = Ls/Bs. -/
theorem deriv_log_yield_wrt_mean_fault_count (Ls Bs : ℝ) (hLs : 0 < Ls) (hBs : 0 < Bs) :
    deriv (fun Ls ↦ Bs * log (1 + Ls / Bs) - Ls) Ls = (-(Ls / Bs)) / (1 + Ls / Bs) := by
  have hder : HasDerivAt (fun Ls ↦ Bs * log (1 + Ls / Bs) - Ls) _ Ls :=
    (((((hasDerivAt_id' _).div_const Bs).const_add 1).log (by positivity)).const_mul Bs).fun_sub (hasDerivAt_id' _)
  rw [hder.deriv]
  field_simp
  ring

/-- If two designs have areas a1 = As·(1 + cs·b1) and a2 = As·(1 + cs·b2), and D is nonzero, then (a2 − a1)/D equals the overhead fraction cs. -/
theorem overhead_fraction_from_two_chip_areas (cs As b1 b2 : ℝ) (hcs : 0 < cs) (hAs : 0 < As) (hb1 : 0 < b1) (hb2 : 0 < b2)
    (hne : As * (1 + cs * b1) * b2 - As * (1 + cs * b2) * b1 ≠ 0) :
    (As * (1 + cs * b2) - As * (1 + cs * b1)) / (As * (1 + cs * b1) * b2 - As * (1 + cs * b2) * b1) = cs := by
  grind

/-- For nonzero D, the derivative of the inferred overhead fraction (a2 − a1)/D with respect to the area a2, at fixed a1, b1 and b2, is (b2 − b1)·a1/D². -/
theorem deriv_inferred_overhead_wrt_second_area (a1 a2 b1 b2 : ℝ) (ha1 : 0 < a1) (ha2 : 0 < a2) (hb1 : 0 < b1) (hb2 : 0 < b2)
    (hne : a1 * b2 - a2 * b1 ≠ 0) (hne1 : (a1 * b2 - a2 * b1) ^ 2 ≠ 0) :
    deriv (fun a2 ↦ (a2 - a1) / (a1 * b2 - a2 * b1)) a2 = (b2 - b1) * a1 / (a1 * b2 - a2 * b1) ^ 2 := by
  have hder : HasDerivAt (fun a2 ↦ (a2 - a1) / (a1 * b2 - a2 * b1)) _ a2 :=
    ((hasDerivAt_id' _).sub_const a1).fun_div (((hasDerivAt_id' _).mul_const b1).const_sub (a1 * b2)) hne
  rw [hder.deriv]
  ring

/-- For nonzero D, the derivative of the inferred overhead fraction (a2 − a1)/D with respect to the area a1, at fixed a2, b1 and b2, is −(b2 − b1)·a2/D². -/
theorem deriv_inferred_overhead_wrt_first_area (a1 a2 b1 b2 : ℝ) (ha1 : 0 < a1) (ha2 : 0 < a2) (hb1 : 0 < b1) (hb2 : 0 < b2)
    (hne : a1 * b2 - a2 * b1 ≠ 0) (hne1 : (a1 * b2 - a2 * b1) ^ 2 ≠ 0) :
    deriv (fun a1 ↦ (a2 - a1) / (a1 * b2 - a2 * b1)) a1 = (-(b2 - b1)) * a2 / (a1 * b2 - a2 * b1) ^ 2 := by
  have hder : HasDerivAt (fun a1 ↦ (a2 - a1) / (a1 * b2 - a2 * b1)) _ a1 :=
    ((hasDerivAt_id' _).const_sub a2).fun_div (((hasDerivAt_id' _).mul_const b2).sub_const (a2 * b1)) hne
  rw [hder.deriv]
  ring

/-- At fixed overhead fraction, the logarithm of the approximate best block count B* = Ls/√(2·cs) has derivative 1/Ls with respect to Ls. -/
theorem deriv_log_approx_best_block_count_wrt_mean_fault_count (Ls cs : ℝ) (hLs : 0 < Ls) (hcs : 0 < cs) :
    deriv (fun Ls ↦ log (Ls / √(2 * cs))) Ls = 1 / Ls := by
  have hder : HasDerivAt (fun Ls ↦ log (Ls / √(2 * cs))) _ Ls :=
    ((hasDerivAt_id' _).div_const (√(2 * cs))).log (by positivity)
  rw [hder.deriv]
  field_simp

/-- At fixed mean fault count per chip, the logarithm of the approximate best block count B* = Ls/√(2·cs) has derivative −1/(2·cs) with respect to cs. -/
theorem deriv_log_approx_best_block_count_wrt_overhead (Ls cs : ℝ) (hLs : 0 < Ls) (hcs : 0 < cs) :
    deriv (fun cs ↦ log (Ls / √(2 * cs))) cs = (-1) / (2 * cs) := by
  have hder : HasDerivAt (fun cs ↦ log (Ls / √(2 * cs))) _ cs :=
    ((hasDerivAt_const _ Ls).fun_div (((hasDerivAt_id' _).const_mul 2).sqrt (by positivity)) (by positivity)).log (by positivity)
  rw [hder.deriv]
  field_simp
  rw [Real.sq_sqrt (by positivity)]
  ring

/-- At fixed Ls and cs, the derivative of ln Y − ln(1 + cs·Bs), which is ln G up to a constant, with respect to the block count Bs is ln(1 + λ) − λ/(1 + λ) − cs/(1 + cs·Bs). -/
theorem deriv_log_yield_per_relative_area_wrt_block_count (Ls Bs cs : ℝ) (hLs : 0 < Ls) (hBs : 0 < Bs) (hcs : 0 < cs) :
    deriv (fun Bs ↦ Bs * log (1 + Ls / Bs) - Ls - log (1 + cs * Bs)) Bs = log (1 + Ls / Bs) - Ls / Bs / (1 + Ls / Bs) - cs / (1 + cs * Bs) := by
  have hder : HasDerivAt (fun Bs ↦ Bs * log (1 + Ls / Bs) - Ls - log (1 + cs * Bs)) _ Bs :=
    (((hasDerivAt_id' _).fun_mul ((((hasDerivAt_const _ Ls).fun_div (hasDerivAt_id' _) (by positivity)).const_add 1).log (by positivity))).sub_const Ls).fun_sub ((((hasDerivAt_id' _).const_mul cs).const_add 1).log (by positivity))
  rw [hder.deriv]
  field_simp
  ring

/-- Using x·B* blocks instead of B*, with x > 0, changes f, the approximation to −ln G up to a constant, by f(x·B*) − f(B*) = cs·B*·(x − 1)²/x. -/
theorem approx_log_loss_from_scaling_best_block_count (x Ls cs : ℝ) (hx : 0 < x) (hLs : 0 < Ls) (hcs : 0 < cs) :
    Ls ^ 2 / (2 * (x * Ls / √(2 * cs))) + cs * (x * Ls / √(2 * cs)) - (Ls ^ 2 / (2 * (Ls / √(2 * cs))) + cs * (Ls / √(2 * cs))) = cs * (Ls / √(2 * cs)) * (x - 1) ^ 2 / x := by
  field_simp
  rw [Real.sq_sqrt (by positivity)]
  ring

end YieldAreaOverheadAndBestBlock
